import Mathlib

/-!
# Optical spin pumping and readout contrast of a PL6 centre in 4H-SiC

Weak light pumps a PL6 centre in 4H-SiC, modelled as a spin-one divacancy, at the rate xw. Excitation and photon emission (rate xr) preserve the spin, with rates equal for all spin states. Excited centres cross to a singlet at the rate x0 for mₛ=0 and x1 for mₛ=±1, with probabilities y0 and y1 per excitation. The singlet returns to mₛ=0 with probability q, otherwise equally to mₛ=±1. Spin relaxation is absent. The steady ground-state fractions are m0 in mₛ=0 and m1 in mₛ=±1 together; nut is the mₛ=0 fraction at time t, starting from 1/3. DS stands for y1·q + y0·(1−q). Bb and Ba are the early readout brightness divided by xw, without and with a preceding π pulse that exchanges mₛ=0 and mₛ=+1. CS is the contrast expressed through y0, y1 and q.
-/

open Real

namespace OpticalSpinPumpingAndReadoutContrast

/-- The exponential approach of the mₛ = 0 fraction from 1/3 towards m0 satisfies the weak-pump rate equation, with loss by shelving from mₛ = 0 and gain by shelving from mₛ = ±1. -/
theorem exponential_polarisation_satisfies_rate_equation (xw xr x0 x1 q t y0 y1 DS m0 nut : ℝ) (hxw : 0 < xw) (hxr : 0 < xr) (hx0 : 0 < x0)
    (hx1 : 0 < x1) (hq : 0 < q) (ht : 0 < t) (hne : DS ≠ 0)
    (hne1 : x1 / (xr + x1) * q + x0 / (xr + x0) * (1 - q) ≠ 0) (ey0 : y0 = x0 / (xr + x0))
    (ey1 : y1 = x1 / (xr + x1)) (eDS : DS = y1 * q + y0 * (1 - q)) (em0 : m0 = y1 * q / DS)
    (enut : nut = m0 + (1 / 3 - m0) * exp ((-xw) * DS * t)) :
    deriv (fun t ↦ x1 / (xr + x1) * q / (x1 / (xr + x1) * q + x0 / (xr + x0) * (1 - q)) + (1 / 3 - x1 / (xr + x1) * q / (x1 / (xr + x1) * q + x0 / (xr + x0) * (1 - q))) * exp ((-xw) * (x1 / (xr + x1) * q + x0 / (xr + x0) * (1 - q)) * t)) t = (-xw) * y0 * (1 - q) * nut + xw * y1 * q * (1 - nut) := by
  subst enut em0 eDS ey1 ey0
  have hder : HasDerivAt (fun t ↦ x1 / (xr + x1) * q / (x1 / (xr + x1) * q + x0 / (xr + x0) * (1 - q)) + (1 / 3 - x1 / (xr + x1) * q / (x1 / (xr + x1) * q + x0 / (xr + x0) * (1 - q))) * exp ((-xw) * (x1 / (xr + x1) * q + x0 / (xr + x0) * (1 - q)) * t)) _ t :=
    (((hasDerivAt_id' _).const_mul ((-xw) * (x1 / (xr + x1) * q + x0 / (xr + x0) * (1 - q)))).exp.const_mul (1 / 3 - x1 / (xr + x1) * q / (x1 / (xr + x1) * q + x0 / (xr + x0) * (1 - q)))).const_add (x1 / (xr + x1) * q / (x1 / (xr + x1) * q + x0 / (xr + x0) * (1 - q)))
  rw [hder.deriv]
  grind

/-- The brightness lost through the π pulse, divided by the pump rate, is the population difference between the two exchanged spin states times the difference of the shelving probabilities. -/
theorem brightness_difference_eq_population_difference_mul_branching_difference (xr x0 x1 q y0 y1 DS m0 m1 Ba Bb : ℝ) (hxr : 0 < xr) (hx0 : 0 < x0) (hx1 : 0 < x1)
    (hq : 0 < q) (hne : DS ≠ 0) (ey0 : y0 = x0 / (xr + x0)) (ey1 : y1 = x1 / (xr + x1))
    (eDS : DS = y1 * q + y0 * (1 - q)) (em0 : m0 = y1 * q / DS)
    (em1 : m1 = y0 * (1 - q) / DS) (eBa : Ba = m1 / 2 * (1 - y0) + (m0 + m1 / 2) * (1 - y1))
    (eBb : Bb = m0 * (1 - y0) + m1 * (1 - y1)) :
    Bb - Ba = (m0 - m1 / 2) * (y1 - y0) := by
  subst eBb eBa em1 em0 eDS ey1 ey0
  ring

/-- The brightness difference relative to the brightness without the π pulse equals the expression CS in the two shelving probabilities and the singlet's return probability. -/
theorem readout_contrast_from_shelving_and_return_probabilities (xr x0 x1 q y0 y1 DS m0 m1 Ba Bb CS : ℝ) (hxr : 0 < xr) (hx0 : 0 < x0) (hx1 : 0 < x1)
    (hq : 0 < q) (hne : DS ≠ 0) (hne1 : DS - y0 * y1 ≠ 0) (hne2 : Bb ≠ 0)
    (ey0 : y0 = x0 / (xr + x0)) (ey1 : y1 = x1 / (xr + x1))
    (eDS : DS = y1 * q + y0 * (1 - q)) (em0 : m0 = y1 * q / DS)
    (em1 : m1 = y0 * (1 - q) / DS) (eBa : Ba = m1 / 2 * (1 - y0) + (m0 + m1 / 2) * (1 - y1))
    (eBb : Bb = m0 * (1 - y0) + m1 * (1 - y1))
    (eCS : CS = (y1 - y0) * (y1 * q - y0 * (1 - q) / 2) / (DS - y0 * y1)) :
    (Bb - Ba) / Bb = CS := by
  subst eCS eBb eBa em1 em0 eDS ey1 ey0
  grind

/-- The denominator DS − y0·y1 of the contrast is a sum of two terms, one with the photon emission probability 1 − y0 of mₛ = 0 and one with the corresponding probability 1 − y1 of mₛ = ±1. -/
theorem contrast_denominator_as_sum_over_spin_classes (xr x0 x1 q y0 y1 DS : ℝ) (hxr : 0 < xr) (hx0 : 0 < x0) (hx1 : 0 < x1) (hq : 0 < q)
    (ey0 : y0 = x0 / (xr + x0)) (ey1 : y1 = x1 / (xr + x1))
    (eDS : DS = y1 * q + y0 * (1 - q)) :
    DS - y0 * y1 = y1 * q * (1 - y0) + y0 * (1 - q) * (1 - y1) := by
  subst eDS ey1 ey0
  ring

/-- If the singlet always returns to mₛ = 0 (q = 1), the contrast formula gives one minus the ratio of the photon emission probability of mₛ = ±1 to that of mₛ = 0. -/
theorem contrast_for_singlet_return_only_to_ms_zero (xr x0 x1 y0 y1 : ℝ) (hxr : 0 < xr) (hx0 : 0 < x0) (hx1 : 0 < x1)
    (hne : x1 / (xr + x1) * 1 + x0 / (xr + x0) * (1 - 1) - x0 / (xr + x0) * (x1 / (xr + x1)) ≠ 0)
    (hne1 : 1 - y0 ≠ 0) (ey0 : y0 = x0 / (xr + x0)) (ey1 : y1 = x1 / (xr + x1)) :
    (x1 / (xr + x1) - x0 / (xr + x0)) * (x1 / (xr + x1) * 1 - x0 / (xr + x0) * (1 - 1) / 2) / (x1 / (xr + x1) * 1 + x0 / (xr + x0) * (1 - 1) - x0 / (xr + x0) * (x1 / (xr + x1))) = 1 - (1 - y1) / (1 - y0) := by
  subst ey1 ey0
  grind

/-- If the singlet returns to the three spin states with equal probability (q = 1/3), the numerator of the contrast becomes the square of the difference of the shelving probabilities, over the denominator y1 + 2·y0 − 3·y0·y1. -/
theorem contrast_for_singlet_return_without_preference (xr x0 x1 y0 y1 : ℝ) (hxr : 0 < xr) (hx0 : 0 < x0) (hx1 : 0 < x1)
    (hne : x1 / (xr + x1) * (1 / 3) + x0 / (xr + x0) * (1 - 1 / 3) - x0 / (xr + x0) * (x1 / (xr + x1)) ≠ 0)
    (hne1 : y1 + 2 * y0 - 3 * y0 * y1 ≠ 0) (ey0 : y0 = x0 / (xr + x0))
    (ey1 : y1 = x1 / (xr + x1)) :
    (x1 / (xr + x1) - x0 / (xr + x0)) * (x1 / (xr + x1) * (1 / 3) - x0 / (xr + x0) * (1 - 1 / 3) / 2) / (x1 / (xr + x1) * (1 / 3) + x0 / (xr + x0) * (1 - 1 / 3) - x0 / (xr + x0) * (x1 / (xr + x1))) = (y1 - y0) ^ 2 / (y1 + 2 * y0 - 3 * y0 * y1) := by
  subst ey1 ey0
  field_simp
  ring

end OpticalSpinPumpingAndReadoutContrast
